import Mathlib

/-!
# Quasispin and seniority in the f shell: rank-1 scaling and mirror configurations

The f shell holds N electrons (nn or n below) in 14 spin-orbitals. A state has seniority vv, total spin ss, quasispin Qq = (7−vv)/2 and quasispin projection Mq = (N−7)/2. The Coulomb repulsion is E⁰e₀ + E¹e₁ + E²e₂ + E³e₃, with Racah's operators e₀, …, e₃ and radial parameters E⁰, …, E³.

Three results are taken as premises. Seniority-diagonal matrix elements of an operator of quasispin rank 1, such as the spin-orbit operator, are −Mq/Qq times their values at N = vv. The operator e₀ counts electron pairs, N(N−1)/2. The operator e₁ has the eigenvalue N(N+2)/4 − ss(ss+1) + Qq(Qq+1) − Mq(Mq−1).

The symbol r1 stands for (7−nn)/(7−vv), and e1f for 9(nn−vv)/2 + vv(vv+2)/4 − ss(ss+1). Mirror configurations have n and 14−n electrons. The theorems treat electron number, seniority and spin as positive real numbers.
-/

open Real

namespace QuasispinAndSeniorityInTheF

/-- For seniority vv ≠ 7, the rank-1 scaling factor −Mq/Qq equals (7 − nn)/(7 − vv). -/
theorem rank_one_scaling_factor_in_electron_number_and_seniority (nn vv Mq Qq r1 : ℝ) (hnn : 0 < nn) (hvv : 0 < vv) (hne : 7 - vv ≠ 0) (hne1 : Qq ≠ 0)
    (eMq : Mq = (nn - 7) / 2) (eQq : Qq = (7 - vv) / 2) (er1 : r1 = (7 - nn) / (7 - vv)) :
    (-Mq) / Qq = r1 := by
  subst er1 eQq eMq
  field_simp
  ring

/-- The quasispin expression for the eigenvalue of e₁, nn(nn + 2)/4 − ss(ss + 1) + Qq(Qq + 1) − Mq(Mq − 1), equals the seniority expression 9(nn − vv)/2 + vv(vv + 2)/4 − ss(ss + 1). -/
theorem e1_quasispin_form_eq_seniority_form (nn vv ss Mq Qq e1f : ℝ) (hnn : 0 < nn) (hvv : 0 < vv) (hss : 0 < ss)
    (eMq : Mq = (nn - 7) / 2) (eQq : Qq = (7 - vv) / 2)
    (ee1f : e1f = 9 * (nn - vv) / 2 + vv * (vv + 2) / 4 - ss * (ss + 1)) :
    nn * (nn + 2) / 4 - ss * (ss + 1) + Qq * (Qq + 1) - Mq * (Mq - 1) = e1f := by
  subst ee1f eQq eMq
  ring

/-- From n to 14 − n electrons, the number of electron pairs e₀ changes by 13(7 − n). -/
theorem e0_shift_between_mirror_configurations (n : ℝ) (hn : 0 < n) :
    (14 - n) * (13 - n) / 2 - n * (n - 1) / 2 = 13 * (7 - n) := by
  ring

/-- From n to 14 − n electrons at fixed seniority vv and spin ss, the seniority expression for e₁ changes by 9(7 − n), independently of vv and ss. -/
theorem e1_shift_between_mirror_configurations (n vv ss : ℝ) (hn : 0 < n) (hvv : 0 < vv) (hss : 0 < ss) :
    9 * (14 - n - vv) / 2 + vv * (vv + 2) / 4 - ss * (ss + 1) - (9 * (n - vv) / 2 + vv * (vv + 2) / 4 - ss * (ss + 1)) = 9 * (7 - n) := by
  ring

end QuasispinAndSeniorityInTheF
